import Mathlib

/-!
# Hall dose of a layer with depth-dependent hole mobility

Holes of charge q and dose N are the sole carriers in a laterally uniform, insulated boron-doped layer whose mobility μ depends on depth. A magnetic field B, written Bv in the theorems, lies along the depth axis. The drift velocity obeys v = μ(E + v×B), with a depth-independent in-plane field E. With ⟨·⟩ the average over holes, set A = ⟨μ/(1+μ²B²)⟩ and C = ⟨μ²/(1+μ²B²)⟩. The longitudinal and Hall sheet conductances are G_L = qNA and G_H = qNBC. The Hall dose is N_H = B/(qR⊥), where R⊥ = G_H/(G_L²+G_H²).

In the first theorem, av is A and bv is C. In the second, av is a uniform mobility. In the third, av and bv are the lower and upper mobility limits μ₁ and μ₂, and mv is the mean mobility ⟨μ⟩.
-/

open Real

namespace HallDoseOfALayerWith

/-- For positive A, C and B, the expression B(A² + (BC)²)/(BC) for the ratio N_H/N of Hall dose to active dose equals A²/C + B²C. -/
theorem hall_dose_ratio_simplifies (av bv Bv : ℝ) (hav : 0 < av) (hbv : 0 < bv) (hBv : 0 < Bv) :
    Bv * (av ^ 2 + (Bv * bv) ^ 2) / (Bv * bv) = av ^ 2 / bv + Bv ^ 2 * bv := by
  field_simp

/-- For a uniform positive mobility μ, where A = μ/(1+μ²B²) and C = μ²/(1+μ²B²), the Hall dose ratio A²/C + B²C equals 1 at every positive field B. -/
theorem hall_dose_ratio_eq_one_of_uniform_mobility (av Bv : ℝ) (hav : 0 < av) (hBv : 0 < Bv) :
    (av / (1 + av ^ 2 * Bv ^ 2)) ^ 2 / (av ^ 2 / (1 + av ^ 2 * Bv ^ 2)) + Bv ^ 2 * av ^ 2 / (1 + av ^ 2 * Bv ^ 2) = 1 := by
  field_simp

/-- With S = μ₁ + μ₂ and P = μ₁μ₂ the sum and product of the mobility limits, the difference S²⟨μ⟩² − 4P(S⟨μ⟩ − P) equals the square (S⟨μ⟩ − 2P)². -/
theorem mobility_limits_difference_eq_square (av bv mv : ℝ) (hav : 0 < av) (hbv : 0 < bv) (hmv : 0 < mv) :
    (av + bv) ^ 2 * mv ^ 2 - 4 * av * bv * ((av + bv) * mv - av * bv) = ((av + bv) * mv - 2 * av * bv) ^ 2 := by
  ring

end HallDoseOfALayerWith
